import Mathlib

/-!
# Eigenvalues and charge transition levels of an electron polaron

An electron polaron is an extra electron localized by the lattice distortion it causes; its orbital has occupation f, from 0 (empty) to 1 (occupied). At fixed nuclei, the total energy is taken as Ef = ea + e0·f + u·f²/2, and the orbital's eigenvalue is dEf/df. Here ea is the energy and e0 the eigenvalue at f = 0; u is the constant curvature.

A model has the energy W = a·f + Uc·f²/2 − gx·f·x + kx·x²/2 − GQ·f·Q + KQ·Q²/2, with x the response of the other electrons, Q the lattice distortion, a the linear coefficient, Uc the curvature in f at fixed x and Q, gx and GQ couplings, kx and KQ stiffnesses. Em is W at x = gx·f/kx, and um = Uc − gx²/kx. mv is the vertical transition level, mt the thermal one, lm the empty state's relaxation energy.
-/

open Real

namespace EigenvaluesAndChargeTransitionLevelsOf

/-- The eigenvalue of the occupied orbital lies u/2 above the vertical transition level, which is the total energy at f = 1 minus that at f = 0. -/
theorem occupied_eigenvalue_sub_vertical_level (u ea e0 : ℝ) (hu : 0 < u) (hea : 0 < ea) (he0 : 0 < e0) :
    deriv (fun f ↦ ea + e0 * f + u * f ^ 2 / 2) 1 - (ea + e0 * 1 + u * 1 ^ 2 / 2) + (ea + e0 * 0 + u * 0 ^ 2 / 2) = u / 2 := by
  have hder : HasDerivAt (fun f ↦ ea + e0 * f + u * f ^ 2 / 2) _ 1 :=
    (((hasDerivAt_id' _).const_mul e0).const_add ea).fun_add ((((hasDerivAt_id' _).fun_pow 2).const_mul u).div_const 2)
  rw [hder.deriv]
  ring

/-- The vertical transition level lies u/2 above the eigenvalue of the empty orbital. -/
theorem vertical_level_sub_empty_eigenvalue (u ea e0 : ℝ) (hu : 0 < u) (hea : 0 < ea) (he0 : 0 < e0) :
    ea + e0 * 1 + u * 1 ^ 2 / 2 - (ea + e0 * 0 + u * 0 ^ 2 / 2) - deriv (fun f ↦ ea + e0 * f + u * f ^ 2 / 2) 0 = u / 2 := by
  have hder : HasDerivAt (fun f ↦ ea + e0 * f + u * f ^ 2 / 2) _ 0 :=
    (((hasDerivAt_id' _).const_mul e0).const_add ea).fun_add ((((hasDerivAt_id' _).fun_pow 2).const_mul u).div_const 2)
  rw [hder.deriv]
  ring

/-- The total energy at occupation f differs from the straight line between its values at f = 0 and f = 1 by −u·f·(1 − f)/2. -/
theorem energy_deviation_from_linearity (f u ea e0 Ef : ℝ) (hf : 0 < f) (hu : 0 < u) (hea : 0 < ea) (he0 : 0 < e0)
    (eEf : Ef = ea + e0 * f + u * f ^ 2 / 2) :
    Ef - (1 - f) * (ea + e0 * 0 + u * 0 ^ 2 / 2) - f * (ea + e0 * 1 + u * 1 ^ 2 / 2) = (-u) * f * (1 - f) / 2 := by
  subst eEf
  ring

/-- At fixed f and Q, the derivative of the model energy with respect to x is zero at x = gx·f/kx. -/
theorem model_energy_stationary_in_electronic_response (f a Uc gx kx GQ KQ Q : ℝ) (hf : 0 < f) (ha : 0 < a) (hUc : 0 < Uc) (hgx : 0 < gx)
    (hkx : 0 < kx) (hGQ : 0 < GQ) (hKQ : 0 < KQ) (hQ : 0 < Q) :
    deriv (fun x ↦ a * f + Uc * f ^ 2 / 2 - gx * f * x + kx * x ^ 2 / 2 - GQ * f * Q + KQ * Q ^ 2 / 2) (gx * f / kx) = 0 := by
  have hder : HasDerivAt (fun x ↦ a * f + Uc * f ^ 2 / 2 - gx * f * x + kx * x ^ 2 / 2 - GQ * f * Q + KQ * Q ^ 2 / 2) _ (gx * f / kx) :=
    (((((hasDerivAt_id' _).const_mul (gx * f)).const_sub (a * f + Uc * f ^ 2 / 2)).fun_add ((((hasDerivAt_id' _).fun_pow 2).const_mul kx).div_const 2)).sub_const (GQ * f * Q)).add_const (KQ * Q ^ 2 / 2)
  rw [hder.deriv]
  grind

/-- With x = gx·f/kx inserted, the model energy is quadratic in f with the curvature um in place of Uc, and x no longer appears. -/
theorem model_energy_with_adjusted_electrons (f a Uc gx kx GQ KQ Q Em um : ℝ) (hf : 0 < f) (ha : 0 < a) (hUc : 0 < Uc) (hgx : 0 < gx)
    (hkx : 0 < kx) (hGQ : 0 < GQ) (hKQ : 0 < KQ) (hQ : 0 < Q)
    (eEm : Em = a * f + Uc * f ^ 2 / 2 - gx * f * (gx * f / kx) + kx * (gx * f / kx) ^ 2 / 2 - GQ * f * Q + KQ * Q ^ 2 / 2)
    (eum : um = Uc - gx ^ 2 / kx) :
    Em = a * f + um * f ^ 2 / 2 - GQ * f * Q + KQ * Q ^ 2 / 2 := by
  subst eum eEm
  field_simp
  ring

/-- When x follows the occupation as gx·f/kx and Q is fixed, the derivative of the model energy with respect to f, which is the eigenvalue, equals a + um·f − GQ·Q. -/
theorem model_eigenvalue_at_fixed_distortion (f a Uc gx kx GQ KQ Q um : ℝ) (hf : 0 < f) (ha : 0 < a) (hUc : 0 < Uc) (hgx : 0 < gx)
    (hkx : 0 < kx) (hGQ : 0 < GQ) (hKQ : 0 < KQ) (hQ : 0 < Q) (eum : um = Uc - gx ^ 2 / kx) :
    deriv (fun f ↦ a * f + Uc * f ^ 2 / 2 - gx * f * (gx * f / kx) + kx * (gx * f / kx) ^ 2 / 2 - GQ * f * Q + KQ * Q ^ 2 / 2) f = a + um * f - GQ * Q := by
  subst eum
  have hder : HasDerivAt (fun f ↦ a * f + Uc * f ^ 2 / 2 - gx * f * (gx * f / kx) + kx * (gx * f / kx) ^ 2 / 2 - GQ * f * Q + KQ * Q ^ 2 / 2) _ f :=
    ((((((hasDerivAt_id' _).const_mul a).fun_add ((((hasDerivAt_id' _).fun_pow 2).const_mul Uc).div_const 2)).fun_sub (((hasDerivAt_id' _).const_mul gx).fun_mul (((hasDerivAt_id' _).const_mul gx).div_const kx))).fun_add ((((((hasDerivAt_id' _).const_mul gx).div_const kx).fun_pow 2).const_mul kx).div_const 2)).fun_sub (((hasDerivAt_id' _).const_mul GQ).mul_const Q)).add_const (KQ * Q ^ 2 / 2)
  rw [hder.deriv]
  grind

/-- At the fixed distortion Q = GQ/KQ, the energy of the occupied state minus that of the empty state is a + um/2 − GQ²/KQ. -/
theorem model_vertical_level_at_polaron_distortion (a Uc gx kx GQ KQ mv um : ℝ) (ha : 0 < a) (hUc : 0 < Uc) (hgx : 0 < gx) (hkx : 0 < kx)
    (hGQ : 0 < GQ) (hKQ : 0 < KQ)
    (emv : mv = a * 1 + Uc * 1 ^ 2 / 2 - gx * 1 * (gx * 1 / kx) + kx * (gx * 1 / kx) ^ 2 / 2 - GQ * 1 * (GQ / KQ) + KQ * (GQ / KQ) ^ 2 / 2 - (a * 0 + Uc * 0 ^ 2 / 2 - gx * 0 * (gx * 0 / kx) + kx * (gx * 0 / kx) ^ 2 / 2 - GQ * 0 * (GQ / KQ) + KQ * (GQ / KQ) ^ 2 / 2))
    (eum : um = Uc - gx ^ 2 / kx) :
    mv = a + um / 2 - GQ ^ 2 / KQ := by
  subst eum emv
  field_simp
  ring

/-- The energy of the empty state is higher at the distortion Q = GQ/KQ than at Q = 0 by GQ²/(2·KQ). -/
theorem model_relaxation_energy_of_empty_state (a Uc gx kx GQ KQ lm : ℝ) (ha : 0 < a) (hUc : 0 < Uc) (hgx : 0 < gx) (hkx : 0 < kx)
    (hGQ : 0 < GQ) (hKQ : 0 < KQ)
    (elm : lm = a * 0 + Uc * 0 ^ 2 / 2 - gx * 0 * (gx * 0 / kx) + kx * (gx * 0 / kx) ^ 2 / 2 - GQ * 0 * (GQ / KQ) + KQ * (GQ / KQ) ^ 2 / 2 - (a * 0 + Uc * 0 ^ 2 / 2 - gx * 0 * (gx * 0 / kx) + kx * (gx * 0 / kx) ^ 2 / 2 - GQ * 0 * 0 + KQ * 0 ^ 2 / 2)) :
    lm = GQ ^ 2 / (2 * KQ) := by
  subst elm
  field_simp
  ring

/-- The energy of the occupied state at Q = GQ/KQ minus that of the empty state at Q = 0 is a + um/2 − GQ²/(2·KQ). -/
theorem model_thermal_level (a Uc gx kx GQ KQ mt um : ℝ) (ha : 0 < a) (hUc : 0 < Uc) (hgx : 0 < gx) (hkx : 0 < kx)
    (hGQ : 0 < GQ) (hKQ : 0 < KQ)
    (emt : mt = a * 1 + Uc * 1 ^ 2 / 2 - gx * 1 * (gx * 1 / kx) + kx * (gx * 1 / kx) ^ 2 / 2 - GQ * 1 * (GQ / KQ) + KQ * (GQ / KQ) ^ 2 / 2 - (a * 0 + Uc * 0 ^ 2 / 2 - gx * 0 * (gx * 0 / kx) + kx * (gx * 0 / kx) ^ 2 / 2 - GQ * 0 * 0 + KQ * 0 ^ 2 / 2))
    (eum : um = Uc - gx ^ 2 / kx) :
    mt = a + um / 2 - GQ ^ 2 / (2 * KQ) := by
  subst eum emt
  field_simp
  ring

/-- In the model, the thermal transition level is the sum of the vertical level at Q = GQ/KQ and the energy released when the empty state relaxes from there to Q = 0. -/
theorem thermal_level_eq_vertical_level_add_relaxation (a Uc gx kx GQ KQ lm mt mv : ℝ) (ha : 0 < a) (hUc : 0 < Uc) (hgx : 0 < gx) (hkx : 0 < kx)
    (hGQ : 0 < GQ) (hKQ : 0 < KQ)
    (elm : lm = a * 0 + Uc * 0 ^ 2 / 2 - gx * 0 * (gx * 0 / kx) + kx * (gx * 0 / kx) ^ 2 / 2 - GQ * 0 * (GQ / KQ) + KQ * (GQ / KQ) ^ 2 / 2 - (a * 0 + Uc * 0 ^ 2 / 2 - gx * 0 * (gx * 0 / kx) + kx * (gx * 0 / kx) ^ 2 / 2 - GQ * 0 * 0 + KQ * 0 ^ 2 / 2))
    (emt : mt = a * 1 + Uc * 1 ^ 2 / 2 - gx * 1 * (gx * 1 / kx) + kx * (gx * 1 / kx) ^ 2 / 2 - GQ * 1 * (GQ / KQ) + KQ * (GQ / KQ) ^ 2 / 2 - (a * 0 + Uc * 0 ^ 2 / 2 - gx * 0 * (gx * 0 / kx) + kx * (gx * 0 / kx) ^ 2 / 2 - GQ * 0 * 0 + KQ * 0 ^ 2 / 2))
    (emv : mv = a * 1 + Uc * 1 ^ 2 / 2 - gx * 1 * (gx * 1 / kx) + kx * (gx * 1 / kx) ^ 2 / 2 - GQ * 1 * (GQ / KQ) + KQ * (GQ / KQ) ^ 2 / 2 - (a * 0 + Uc * 0 ^ 2 / 2 - gx * 0 * (gx * 0 / kx) + kx * (gx * 0 / kx) ^ 2 / 2 - GQ * 0 * (GQ / KQ) + KQ * (GQ / KQ) ^ 2 / 2)) :
    mt = mv + lm := by
  subst emv emt elm
  ring

end EigenvaluesAndChargeTransitionLevelsOf
